import Mathlib

/-!
# Lattice flow and reaction time in a core–shell particle forming a silicide

A sphere of element A inside a silicon shell reacts to a dense, spherically symmetric layer of AₙSi. Constant density and conserved lattice sites allow a radial lattice velocity v = Cs/r², where r is the distance from the centre and Cs is independent of r; the theorems take Cs > 0, an outward flow.

For the reaction time, the lattice is rigid and only A crosses the layer, by vacancy diffusion obeying Fick's law with constant coefficient D and a fixed excess Δc of vacancy concentration at the outer front over the inner wall. Here r is the front radius, p the initial core radius, where the wall stays, and ks = V_f·D·Δc/n the rate constant, with V_f the volume per formula unit. The front obeys r(r − p)·dr/dt = ks·p, starting from r = p at time t = 0.
-/

open Real

namespace LatticeFlowAndReactionTimeIn

/-- For positive r and Cs, the radial strain rate ∂v/∂r of the lattice flow v = Cs/r² equals −2Cs/r³. -/
theorem radial_strain_rate_of_inverse_square_flow (r Cs : ℝ) (hr : 0 < r) (hCs : 0 < Cs) :
    deriv (fun r ↦ Cs / r ^ 2) r = (-2) * Cs / r ^ 3 := by
  have hder : HasDerivAt (fun r ↦ Cs / r ^ 2) _ r :=
    (hasDerivAt_const _ Cs).fun_div ((hasDerivAt_id' _).fun_pow 2) (by positivity)
  rw [hder.deriv]
  field_simp
  ring

/-- For positive r and Cs, the radial strain rate ∂v/∂r and the two tangential strain rates v/r of the lattice flow v = Cs/r² sum to zero: the flow has no divergence. -/
theorem strain_rates_of_inverse_square_flow_sum_to_zero (r Cs : ℝ) (hr : 0 < r) (hCs : 0 < Cs) :
    deriv (fun r ↦ Cs / r ^ 2) r + 2 * (Cs / r ^ 2) / r = 0 := by
  have hder : HasDerivAt (fun r ↦ Cs / r ^ 2) _ r :=
    (hasDerivAt_const _ Cs).fun_div ((hasDerivAt_id' _).fun_pow 2) (by positivity)
  rw [hder.deriv]
  field_simp
  ring

/-- For positive r, p and ks, the expression [(r³ − p³)/3 − p(r² − p²)/2]/(ks·p) for the time at which the front reaches radius r equals (r − p)²(2r + p)/(6·ks·p). -/
theorem reaction_time_expression_factored (r p ks : ℝ) (hr : 0 < r) (hp : 0 < p) (hks : 0 < ks) :
    ((r ^ 3 - p ^ 3) / 3 - p * (r ^ 2 - p ^ 2) / 2) / (ks * p) = (r - p) ^ 2 * (2 * r + p) / (6 * ks * p) := by
  ring

end LatticeFlowAndReactionTimeIn
